import Mathlib

/-!
# Gibbs energy of a binary ideal gas mixture

An ideal gas mixture of two species is held at fixed temperature T and pressure P. The amounts of the species are n1 and n2, both positive, so the mole fractions are n1/(n1 + n2) and n2/(n1 + n2). The symbols g1 and g2 stand for the molar Gibbs energies of the pure gases 1 and 2 at this T and P, each divided by RT, where R is the gas constant; both are taken as positive. The Gibbs energy of the mixture, divided by RT, is n1·(g1 + log(n1/(n1 + n2))) + n2·(g2 + log(n2/(n1 + n2))), with log the natural logarithm. The positive number th is a common factor by which both amounts are multiplied.
-/

open Real

namespace GibbsEnergyOfABinaryIdeal

/-- Multiplying the amounts of both gases by the same factor th multiplies the Gibbs energy of the mixture by th. -/
theorem ideal_gas_gibbs_energy_homogeneous_of_degree_one (th n1 n2 g1 g2 : ℝ) (hth : 0 < th) (hn1 : 0 < n1) (hn2 : 0 < n2) (hg1 : 0 < g1)
    (hg2 : 0 < g2) :
    th * n1 * (g1 + log (th * n1 / (th * n1 + th * n2))) + th * n2 * (g2 + log (th * n2 / (th * n1 + th * n2))) = th * (n1 * (g1 + log (n1 / (n1 + n2))) + n2 * (g2 + log (n2 / (n1 + n2)))) := by
  field_simp

/-- The derivative of the mixture's Gibbs energy, divided by RT, with respect to the amount n1 at constant n2 is g1 plus the logarithm of the mole fraction of species 1. This is the chemical potential of species 1 divided by RT. -/
theorem deriv_ideal_gas_gibbs_energy_eq_chemical_potential (n1 n2 g1 g2 : ℝ) (hn1 : 0 < n1) (hn2 : 0 < n2) (hg1 : 0 < g1) (hg2 : 0 < g2) :
    deriv (fun n1 ↦ n1 * (g1 + log (n1 / (n1 + n2))) + n2 * (g2 + log (n2 / (n1 + n2)))) n1 = g1 + log (n1 / (n1 + n2)) := by
  have hder : HasDerivAt (fun n1 ↦ n1 * (g1 + log (n1 / (n1 + n2))) + n2 * (g2 + log (n2 / (n1 + n2)))) _ n1 :=
    ((hasDerivAt_id' _).fun_mul ((((hasDerivAt_id' _).fun_div ((hasDerivAt_id' _).add_const n2) (by positivity)).log (by positivity)).const_add g1)).fun_add (((((hasDerivAt_const _ n2).fun_div ((hasDerivAt_id' _).add_const n2) (by positivity)).log (by positivity)).const_add g2).const_mul n2)
  rw [hder.deriv]
  field_simp
  ring

end GibbsEnergyOfABinaryIdeal
